import Mathlib

/-!
# Surface field of a charged nanocrystal in an oxide under a uniform field

A spherical nanocrystal of radius a sits in a linear, isotropic oxide without space charge. Far away the field is uniform, of strength E0 along +z. The distance from the centre is r, and u = cos θ, with θ measured from +z. The absolute permittivities are ex for the oxide and ed for the sphere. These potentials are taken as given.

Neutral dielectric sphere:
V_out = −E0·r·u + E0·a³·(ed − ex)/(ed + 2·ex)·u/r²,
V_in = −3·ex·E0/(ed + 2·ex)·r·u.

Outside an isolated conducting sphere with stored charge −q:
V = −E0·(r − a³/r²)·u − q/(4π·ex·r).

The outward radial field is minus the derivative of the potential with respect to r; drifting electrons reach the sphere where this field is positive. The quantities a, E0, ed, ex and q are positive.
-/

open Real

namespace SurfaceFieldOfAChargedNanocrystal

/-- For the neutral dielectric sphere, the outer and inner potentials agree at the surface r = a, at every polar angle. -/
theorem potential_continuous_at_surface (a E0 ed ex u : ℝ) (ha : 0 < a) (hE0 : 0 < E0) (hed : 0 < ed) (hex : 0 < ex) :
    (-E0) * a * u + E0 * a ^ 3 * (ed - ex) / (ed + 2 * ex) * u / a ^ 2 = (-(3 * ex * E0 / (ed + 2 * ex))) * a * u := by
  field_simp
  ring

/-- For the neutral dielectric sphere, ex·∂V_out/∂r equals ed·∂V_in/∂r at r = a, so the normal electric displacement is continuous across the surface. -/
theorem normal_displacement_continuous_at_surface (a E0 ed ex u : ℝ) (ha : 0 < a) (hE0 : 0 < E0) (hed : 0 < ed) (hex : 0 < ex) :
    ex * deriv (fun r ↦ (-E0) * r * u + E0 * a ^ 3 * (ed - ex) / (ed + 2 * ex) * u / r ^ 2) a = ed * deriv (fun r ↦ (-(3 * ex * E0 / (ed + 2 * ex))) * r * u) a := by
  have hder1 : HasDerivAt (fun r ↦ (-E0) * r * u + E0 * a ^ 3 * (ed - ex) / (ed + 2 * ex) * u / r ^ 2) _ a :=
    (((hasDerivAt_id' _).const_mul (-E0)).mul_const u).fun_add ((hasDerivAt_const _ (E0 * a ^ 3 * (ed - ex) / (ed + 2 * ex) * u)).fun_div ((hasDerivAt_id' _).fun_pow 2) (by positivity))
  have hder2 : HasDerivAt (fun r ↦ (-(3 * ex * E0 / (ed + 2 * ex))) * r * u) _ a :=
    ((hasDerivAt_id' _).const_mul (-(3 * ex * E0 / (ed + 2 * ex)))).mul_const u
  rw [hder1.deriv, hder2.deriv]
  field_simp
  ring

/-- Just outside the pole θ = 0 of the neutral dielectric sphere, the outward radial field is 3·ed·E0/(ed + 2·ex). -/
theorem pole_field_of_neutral_dielectric_sphere (a E0 ed ex : ℝ) (ha : 0 < a) (hE0 : 0 < E0) (hed : 0 < ed) (hex : 0 < ex) :
    -deriv (fun r ↦ (-E0) * r * 1 + E0 * a ^ 3 * (ed - ex) / (ed + 2 * ex) * 1 / r ^ 2) a = 3 * ed * E0 / (ed + 2 * ex) := by
  have hder : HasDerivAt (fun r ↦ (-E0) * r * 1 + E0 * a ^ 3 * (ed - ex) / (ed + 2 * ex) * 1 / r ^ 2) _ a :=
    (((hasDerivAt_id' _).const_mul (-E0)).mul_const 1).fun_add ((hasDerivAt_const _ (E0 * a ^ 3 * (ed - ex) / (ed + 2 * ex) * 1)).fun_div ((hasDerivAt_id' _).fun_pow 2) (by positivity))
  rw [hder.deriv]
  field_simp
  ring

/-- At the surface of the conducting sphere with stored charge −q, the outward radial field is 3·E0·cos θ − q/(4π·ex·a²). -/
theorem surface_field_of_charged_conducting_sphere (a E0 ex q u : ℝ) (ha : 0 < a) (hE0 : 0 < E0) (hex : 0 < ex) (hq : 0 < q) :
    -deriv (fun r ↦ (-E0) * (r - a ^ 3 / r ^ 2) * u - q / (4 * π * ex * r)) a = 3 * E0 * u - q / (4 * π * ex * a ^ 2) := by
  have hder : HasDerivAt (fun r ↦ (-E0) * (r - a ^ 3 / r ^ 2) * u - q / (4 * π * ex * r)) _ a :=
    ((((hasDerivAt_id' _).fun_sub ((hasDerivAt_const _ (a ^ 3)).fun_div ((hasDerivAt_id' _).fun_pow 2) (by positivity))).const_mul (-E0)).mul_const u).fun_sub ((hasDerivAt_const _ q).fun_div ((hasDerivAt_id' _).const_mul (4 * π * ex)) (by positivity))
  rw [hder.deriv]
  field_simp
  ring

/-- The surface field of the charged conducting sphere can be written as 3·E0·(cos θ − q/q_s), where q_s = 12π·ex·a²·E0 is called the saturation charge. -/
theorem surface_field_in_terms_of_saturation_charge (a E0 ex q u : ℝ) (ha : 0 < a) (hE0 : 0 < E0) (hex : 0 < ex) (hq : 0 < q) :
    3 * E0 * u - q / (4 * π * ex * a ^ 2) = 3 * E0 * (u - q / (12 * π * ex * a ^ 2 * E0)) := by
  field_simp
  ring

end SurfaceFieldOfAChargedNanocrystal
